import Mathlib

/-!
# Mid-point temperature of a Joule-heated filament at fixed current: first correction for temperature-dependent resistivity

A cold-ended filament of length L carries a fixed current density J₀ in steady state. Its cross-section, axial thermal conductivity k and lateral healing length s are constant. Its resistivity is ρ₀(1+βθ), where θ is the temperature rise above the ends and surroundings, uniform over the cross-section.

With Θ = ρ₀J₀²s²/k, put y = θ/Θ, g = βΘ, u = L/(2s) and ξ = x/s, with x measured from the mid-point. The heat balance is y″−y+1+gy = 0 (primes mean d/dξ), with y(±u) = 0.

Two expressions derived from it are taken as given. The exact mid-point value for g < 1 is [1−1/cosh(u√(1−g))]/(1−g). In the expansion y = y₀+gy₁+…, the first-order profile is

y₁(ξ) = 1 + ξ sinh ξ/(2 cosh u) − [1+(u/2)tanh u] cosh ξ/cosh u.

The symbol ym1 denotes 1−[1+(u/2)tanh u]/cosh u; the first correction to the mid-point rise is βΘ²·ym1.
-/

open Real

namespace MidPointTemperatureOfAJoule

/-- For u > 0, the first-order profile y₁ is zero at the end ξ = u of the filament. -/
theorem first_order_profile_vanishes_at_cold_end (u : ℝ) (hu : 0 < u) :
    1 + u * sinh u / (2 * cosh u) - (1 + u * tanh u / 2) * cosh u / cosh u = 0 := by
  simp only [Real.sinh_eq, Real.cosh_eq, Real.tanh_eq_sinh_div_cosh]
  field_simp
  ring

/-- For u > 0, the first-order profile y₁ takes the value ym1 = 1 − [1 + (u/2) tanh u]/cosh u at the mid-point ξ = 0. -/
theorem first_order_profile_at_midpoint (u ym1 : ℝ) (hu : 0 < u) (eym1 : ym1 = 1 - (1 + u * tanh u / 2) / cosh u) :
    1 + 0 * sinh 0 / (2 * cosh u) - (1 + u * tanh u / 2) * cosh 0 / cosh u = ym1 := by
  subst eym1
  norm_num

/-- For u > 0, the derivative of the exact scaled mid-point rise at fixed current, [1 − 1/cosh(u√(1 − g))]/(1 − g), with respect to g at g = 0 equals the first-order coefficient ym1. -/
theorem exact_midpoint_rise_derivative_eq_first_order_coefficient (u ym1 : ℝ) (hu : 0 < u) (eym1 : ym1 = 1 - (1 + u * tanh u / 2) / cosh u) :
    deriv (fun g ↦ (1 - 1 / cosh (u * √(1 - g))) / (1 - g)) 0 = ym1 := by
  subst eym1
  have hder : HasDerivAt (fun g ↦ (1 - 1 / cosh (u * √(1 - g))) / (1 - g)) _ 0 :=
    (((hasDerivAt_const _ 1).fun_div ((((hasDerivAt_id' _).const_sub 1).sqrt (by positivity)).const_mul u).cosh (by positivity)).const_sub 1).fun_div ((hasDerivAt_id' _).const_sub 1) (by positivity)
  rw [hder.deriv]
  simp only [Real.sinh_eq, Real.cosh_eq, Real.tanh_eq_sinh_div_cosh]
  field_simp
  ring

end MidPointTemperatureOfAJoule
